import Mathlib

/-!
# Acceptor level and distance inferred from two transfer-doped diamond samples

An acceptor film on diamond is modelled as a sheet with n acceptors per area at distance d from the surface. Before transfer, the acceptor level lies Δ below the valence edge. The hole density p per area is taken to obey Δ = bb·p·d + δ + kk·ln(gg·p/(n − p)), where δ is the height of the surface valence edge above the Fermi level. Here bb = q²/ε, with elementary charge q and permittivity ε, kk is the thermal energy kT, and gg is the degeneracy of an empty acceptor divided by that of a filled one.

Sample A has no spacer, p = u, δ = ea and d = ds. Sample C has a spacer of thickness tt, p = v, δ = ec and d = ds + tt. Solving both conditions gives Δ = (u·Ycs − v·Yas)/(u − v) and ds, where Yas and Ycs are the values of Δ − bb·ds·p for A and C.
-/

open Real

namespace AcceptorLevelAndDistanceInferredFrom

/-- With all other quantities fixed, the derivative of the inferred Δ with respect to the acceptor density n is −kT·(n − u − v)/((n − u)(n − v)). -/
theorem deriv_acceptor_depth_wrt_acceptor_density (bb kk gg tt ea ec n u v : ℝ) (hbb : 0 < bb) (hkk : 0 < kk) (hgg : 0 < gg) (htt : 0 < tt)
    (hea : 0 < ea) (hec : 0 < ec) (hn : 0 < n) (hu : 0 < u) (hv : 0 < v) (hne : u - v ≠ 0)
    (hne1 : n - v ≠ 0) (hne2 : n - u ≠ 0) (hne3 : (n - u) * (n - v) ≠ 0) :
    deriv (fun n ↦ (u * (ec + kk * log (gg * v / (n - v)) + bb * tt * v) - v * (ea + kk * log (gg * u / (n - u)))) / (u - v)) n = (-kk) * (n - u - v) / ((n - u) * (n - v)) := by
  have hder : HasDerivAt (fun n ↦ (u * (ec + kk * log (gg * v / (n - v)) + bb * tt * v) - v * (ea + kk * log (gg * u / (n - u)))) / (u - v)) _ n :=
    ((((((((hasDerivAt_const _ (gg * v)).fun_div ((hasDerivAt_id' _).sub_const v) hne1).log (by positivity)).const_mul kk).const_add ec).add_const (bb * tt * v)).const_mul u).fun_sub ((((((hasDerivAt_const _ (gg * u)).fun_div ((hasDerivAt_id' _).sub_const u) hne2).log (by positivity)).const_mul kk).const_add ea).const_mul v)).div_const (u - v)
  rw [hder.deriv]
  field_simp
  ring

/-- With all other quantities fixed, bb = q²/ε times the derivative of the inferred Δ with respect to bb equals bb·tt·u·v/(u − v). -/
theorem log_deriv_acceptor_depth_wrt_inverse_permittivity (bb kk gg tt ea ec n u v : ℝ) (hbb : 0 < bb) (hkk : 0 < kk) (hgg : 0 < gg) (htt : 0 < tt)
    (hea : 0 < ea) (hec : 0 < ec) (hn : 0 < n) (hu : 0 < u) (hv : 0 < v) (hne : u - v ≠ 0)
    (hne1 : n - v ≠ 0) (hne2 : n - u ≠ 0) :
    bb * deriv (fun bb ↦ (u * (ec + kk * log (gg * v / (n - v)) + bb * tt * v) - v * (ea + kk * log (gg * u / (n - u)))) / (u - v)) bb = bb * tt * u * v / (u - v) := by
  have hder : HasDerivAt (fun bb ↦ (u * (ec + kk * log (gg * v / (n - v)) + bb * tt * v) - v * (ea + kk * log (gg * u / (n - u)))) / (u - v)) _ bb :=
    ((((((hasDerivAt_id' _).mul_const tt).mul_const v).const_add (ec + kk * log (gg * v / (n - v)))).const_mul u).sub_const (v * (ea + kk * log (gg * u / (n - u))))).div_const (u - v)
  rw [hder.deriv]
  ring

/-- With all other quantities fixed, bb = q²/ε times the derivative of the inferred spacer-free sheet distance with respect to bb equals tt·v/(u − v) minus that distance. -/
theorem log_deriv_sheet_distance_wrt_inverse_permittivity (bb kk gg tt ea ec n u v Yas Ycs ds : ℝ) (hbb : 0 < bb) (hkk : 0 < kk) (hgg : 0 < gg)
    (htt : 0 < tt) (hea : 0 < ea) (hec : 0 < ec) (hn : 0 < n) (hu : 0 < u) (hv : 0 < v)
    (hne : n - u ≠ 0) (hne1 : n - v ≠ 0) (hne2 : bb * (u - v) ≠ 0) (hne3 : u - v ≠ 0)
    (eYas : Yas = ea + kk * log (gg * u / (n - u)))
    (eYcs : Ycs = ec + kk * log (gg * v / (n - v)) + bb * tt * v)
    (eds : ds = (Ycs - Yas) / (bb * (u - v))) :
    bb * deriv (fun bb ↦ (ec + kk * log (gg * v / (n - v)) + bb * tt * v - (ea + kk * log (gg * u / (n - u)))) / (bb * (u - v))) bb = tt * v / (u - v) - ds := by
  subst eds eYcs eYas
  have hder : HasDerivAt (fun bb ↦ (ec + kk * log (gg * v / (n - v)) + bb * tt * v - (ea + kk * log (gg * u / (n - u)))) / (bb * (u - v))) _ bb :=
    (((((hasDerivAt_id' _).mul_const tt).mul_const v).const_add (ec + kk * log (gg * v / (n - v)))).sub_const (ea + kk * log (gg * u / (n - u)))).fun_div ((hasDerivAt_id' _).mul_const (u - v)) hne2
  rw [hder.deriv]
  field_simp

/-- With all other quantities fixed, the degeneracy ratio gg times the derivative of the inferred Δ with respect to gg equals the thermal energy kT. -/
theorem log_deriv_acceptor_depth_wrt_degeneracy_ratio (bb kk gg tt ea ec n u v : ℝ) (hbb : 0 < bb) (hkk : 0 < kk) (hgg : 0 < gg) (htt : 0 < tt)
    (hea : 0 < ea) (hec : 0 < ec) (hn : 0 < n) (hu : 0 < u) (hv : 0 < v) (hne : u - v ≠ 0)
    (hne1 : n - v ≠ 0) (hne2 : n - u ≠ 0) :
    gg * deriv (fun gg ↦ (u * (ec + kk * log (gg * v / (n - v)) + bb * tt * v) - v * (ea + kk * log (gg * u / (n - u)))) / (u - v)) gg = kk := by
  have hder : HasDerivAt (fun gg ↦ (u * (ec + kk * log (gg * v / (n - v)) + bb * tt * v) - v * (ea + kk * log (gg * u / (n - u)))) / (u - v)) _ gg :=
    (((((((((hasDerivAt_id' _).mul_const v).div_const (n - v)).log (by positivity)).const_mul kk).const_add ec).add_const (bb * tt * v)).const_mul u).fun_sub (((((((hasDerivAt_id' _).mul_const u).div_const (n - u)).log (by positivity)).const_mul kk).const_add ea).const_mul v)).div_const (u - v)
  rw [hder.deriv]
  field_simp

end AcceptorLevelAndDistanceInferredFrom
